import Mathlib

/-!
# Long-range Wichmann–Kroll potential and its level shift in hydrogen-like atoms: algebraic steps

An electron is bound to a fixed point nucleus (ħ = c = 1, Heaviside–Lorentz units, e² = 4πα). One-loop vacuum polarisation adds the Euler–Heisenberg term ξE⁴/4, with ξ = 8α²/(45m⁴), to the Lagrangian of a weak, slowly varying electric field E. This gives the long-range Wichmann–Kroll potential 2α(Zα)³/(225πm⁴r⁵), whose level shift for l ≥ 2 is compared with the Uehling shift.

Here al is α, mass the electron mass m, Zs the nuclear charge number Z, r the radius, and y = r/a with Bohr radius a = 1/(Zαm). The principal and orbital quantum numbers n, l are nn, ll; lamb is l(l+1). M2, M3, M5 stand for the Schrödinger–Coulomb averages ⟨(a/r)²⟩, ⟨(a/r)³⟩, ⟨(a/r)⁵⟩, and cWK for the Wichmann–Kroll shift in units of α(Zα)⁸m/π; their closed forms are hypotheses. Alongside y, b is Zα; in exp(−br), it is the 3D decay constant 1/(3a).
-/

open Real

namespace LongRangeWichmannKrollPotentialAnd

/-- With e² = 4πα, the coefficient e⁴/(360π²) of E⁴/m⁴ in the Euler–Heisenberg Lagrangian equals 2α²/45. -/
theorem euler_heisenberg_quartic_coefficient (al : ℝ) (hal : 0 < al) :
    (4 * π * al) ^ 2 / (360 * π ^ 2) = 2 * al ^ 2 / 45 := by
  field_simp
  ring

/-- For the displacement field D = Ze/(4πr²) of the nucleus, the expansion parameter ξD² equals 2α(Zα)²/(45π(mr)⁴). -/
theorem expansion_parameter_in_coulomb_field (r mass al Zs : ℝ) (hr : 0 < r) (hmass : 0 < mass) (hal : 0 < al) (hZs : 0 < Zs) :
    8 * al ^ 2 / (45 * mass ^ 4) * (Zs * √(4 * π * al) / (4 * π * r ^ 2)) ^ 2 = 2 * al * (Zs * al) ^ 2 / (45 * π * (mass * r) ^ 4) := by
  field_simp
  rw [Real.sq_sqrt (by positivity)]
  ring

/-- At x = mr = y/b, with b = Zα, the function 1/(x(1+x)⁴) used to bound the Wichmann–Kroll potential equals b⁵/(y(y+b)⁴). -/
theorem potential_envelope_in_bohr_units (b y : ℝ) (hb : 0 < b) (hy : 0 < y) :
    1 / (y / b * (1 + y / b) ^ 4) = b ^ 5 / (y * (y + b) ^ 4) := by
  field_simp
  ring

/-- The expressions M2 = 2/(n³(2l+1)) and M3 = M2/(l(l+1)) satisfy the lowest Kramers relation, ¼((2l+1)² − 1)·M3 = M2. -/
theorem inverse_cube_moment_satisfies_kramers_relation (nn ll M2 lamb M3 : ℝ) (hnn : 0 < nn) (hll : 0 < ll)
    (eM2 : M2 = 2 / (nn ^ 3 * (2 * ll + 1))) (elamb : lamb = ll * (ll + 1))
    (eM3 : M3 = M2 / lamb) :
    1 / 4 * ((2 * ll + 1) ^ 2 - 1) * M3 = M2 := by
  subst eM3 elamb eM2
  field_simp
  ring

/-- The closed form of the Wichmann–Kroll shift coefficient cWK equals 2/225 times the closed form of the moment M5, provided their denominators do not vanish. -/
theorem shift_coefficient_from_inverse_fifth_moment (nn ll lamb M5 cWK : ℝ) (hnn : 0 < nn) (hll : 0 < ll)
    (hne : nn ^ 5 * (2 * ll + 1) * lamb * (lamb - 2) * (4 * lamb - 3) ≠ 0)
    (hne1 : 225 * nn ^ 5 * (ll - 1) * ll * (ll + 1) * (ll + 2) * (2 * ll - 1) * (2 * ll + 1) * (2 * ll + 3) ≠ 0)
    (elamb : lamb = ll * (ll + 1))
    (eM5 : M5 = 4 * (5 * nn ^ 2 - 3 * lamb + 1) / (nn ^ 5 * (2 * ll + 1) * lamb * (lamb - 2) * (4 * lamb - 3)))
    (ecWK : cWK = 8 * (5 * nn ^ 2 - 3 * ll * (ll + 1) + 1) / (225 * nn ^ 5 * (ll - 1) * ll * (ll + 1) * (ll + 2) * (2 * ll - 1) * (2 * ll + 1) * (2 * ll + 3))) :
    cWK = 2 * M5 / 225 := by
  subst ecWK eM5 elamb
  grind

/-- For the unnormalised 3D radial function R = r²·exp(−br), the combination (dR/dr + 3R/r)/2, which is m times the leading small Dirac component for j = 3/2, equals (5r − br²)·exp(−br)/2. -/
theorem small_component_3d_three_halves (r b : ℝ) (hr : 0 < r) (hb : 0 < b) :
    (deriv (fun r ↦ r ^ 2 * exp ((-b) * r)) r + 3 * r * exp ((-b) * r)) / 2 = (5 * r - b * r ^ 2) * exp ((-b) * r) / 2 := by
  have hder : HasDerivAt (fun r ↦ r ^ 2 * exp ((-b) * r)) _ r :=
    ((hasDerivAt_id' _).fun_pow 2).fun_mul ((hasDerivAt_id' _).const_mul (-b)).exp
  rw [hder.deriv]
  ring

/-- For the unnormalised 3D radial function R = r²·exp(−br), the combination (dR/dr − 2R/r)/2, which is m times the leading small Dirac component for j = 5/2, equals −br²·exp(−br)/2. -/
theorem small_component_3d_five_halves (r b : ℝ) (hr : 0 < r) (hb : 0 < b) :
    (deriv (fun r ↦ r ^ 2 * exp ((-b) * r)) r - 2 * r * exp ((-b) * r)) / 2 = (-b) * r ^ 2 * exp ((-b) * r) / 2 := by
  have hder : HasDerivAt (fun r ↦ r ^ 2 * exp ((-b) * r)) _ r :=
    ((hasDerivAt_id' _).fun_pow 2).fun_mul ((hasDerivAt_id' _).const_mul (-b)).exp
  rw [hder.deriv]
  ring

/-- In the factor n²(5n² − 17)/(40(n² − 1)(n² − 4)) of the ratio of the Wichmann–Kroll shift to the magnitude of the Uehling shift for D states, the denominator minus the numerator equals n²(35n² − 183) + 160. -/
theorem d_state_shift_ratio_denominator_minus_numerator (nn : ℝ) (hnn : 0 < nn) :
    40 * (nn ^ 2 - 1) * (nn ^ 2 - 4) - nn ^ 2 * (5 * nn ^ 2 - 17) = nn ^ 2 * (35 * nn ^ 2 - 183) + 160 := by
  ring

end LongRangeWichmannKrollPotentialAnd
